import Mathlib

/-!
# Power balance of a pulsed inductive nitrogen plasma driven through a fixed match

A pulsed inductive nitrogen plasma is driven at constant forward power through a fixed lossless match, reflectionless at the steady density nₛ. The coil current follows the density n quasi-statically, and the plasma loop's geometric self-inductance is neglected. The collision frequency ν, energy per electron–ion pair and pair lifetime τ are constant.

Here y = n/nₛ; rc is the coil loss resistance; rs is the plasma resistance at nₛ, referred to the coil; xd = (ω/ν)·rs, with ω the angular drive frequency, is the coil circuit's net reactance at zero density. The coil sees a source resistance R₀ = rc + rs, and the circuit's squared impedance magnitude is D = (2rc + rs + rs·y)² + xd²(1 − y)². The absorbed power is 4R₀²y/D times its steady value, and dy/dt = (y/τ)(4R₀² − D)/D.
-/

open Real

namespace PowerBalanceOfAPulsedInductive

/-- The numerator 4R₀² − D of the density growth rate factors as (1 − y)(a + b·y), with a = rs(4rc + 3rs) − xd² and b = rs² + xd². -/
theorem growth_rate_numerator_factorization (rc rs xd y : ℝ) (hrc : 0 < rc) (hrs : 0 < rs) (hxd : 0 < xd) (hy : 0 < y) :
    4 * (rc + rs) ^ 2 - (2 * rc + rs + rs * y) ^ 2 - xd ^ 2 * (1 - y) ^ 2 = (1 - y) * (rs * (4 * rc + 3 * rs) - xd ^ 2 + (rs ^ 2 + xd ^ 2) * y) := by
  ring

/-- The numerator D − 4R₀²y of the relative deficit 1 − 4R₀²y/D of the absorbed power from its steady value factors as (1 − y)[(2rc + rs)² − rs²·y + xd²(1 − y)]. -/
theorem absorbed_power_deficit_numerator_factorization (rc rs xd y : ℝ) (hrc : 0 < rc) (hrs : 0 < rs) (hxd : 0 < xd) (hy : 0 < y) :
    (2 * rc + rs + rs * y) ^ 2 + xd ^ 2 * (1 - y) ^ 2 - 4 * (rc + rs) ^ 2 * y = (1 - y) * ((2 * rc + rs) ^ 2 - rs ^ 2 * y + xd ^ 2 * (1 - y)) := by
  ring

end PowerBalanceOfAPulsedInductive
